import Mathlib

/-!
# Energy Dependence of the Dirac Kinetic Kernel and ZORA Energies in a Shifted Coulomb Potential

Eliminating the small component from the Dirac equation (atomic units, static electrostatic potential) gives a kinetic operator σ·p u/(2u + x − y) σ·p. Here u is c², the square of the speed of light, x is the energy without the rest energy, and y is the potential energy at a point. The zeroth-order regular approximation (ZORA) sets x = 0 in this kernel. The squared norm of the ZORA small component is the expectation value of S = σ·p u/(2u − y)² σ·p.

For the potential energy Cv − Q/r, with constant Cv and inner charge Q, Wv is the Dirac energy relative to Cv, so the Dirac energy is Cv + Wv. The ZORA energy is then Cv + (2u − Cv)Wv/(2u + Wv). The quantities u, y, Wv and Cv are assumed positive.
-/

open Real

namespace EnergyDependenceOfTheDiracKinetic

/-- The derivative of the kinetic kernel c²/(2c² + E − V) with respect to the energy E, taken at E = 0, is −c²/(2c² − V)². -/
theorem deriv_kinetic_kernel_wrt_energy_at_zero (y u : ℝ) (hy : 0 < y) (hu : 0 < u) (hne : 2 * u + 0 - y ≠ 0)
    (hne1 : (2 * u - y) ^ 2 ≠ 0) :
    deriv (fun x ↦ u / (2 * u + x - y)) 0 = (-u) / (2 * u - y) ^ 2 := by
  have hder : HasDerivAt (fun x ↦ u / (2 * u + x - y)) _ 0 :=
    (hasDerivAt_const _ u).fun_div (((hasDerivAt_id' _).const_add (2 * u)).sub_const y) (by positivity)
  rw [hder.deriv]
  ring

/-- The derivative of c²/(2c² − V)², the kernel of the operator S, with respect to the potential energy V is 2c²/(2c² − V)³. -/
theorem deriv_small_component_norm_kernel_wrt_potential (y u : ℝ) (hy : 0 < y) (hu : 0 < u) (hne : (2 * u - y) ^ 2 ≠ 0)
    (hne1 : (2 * u - y) ^ 3 ≠ 0) :
    deriv (fun y ↦ u / (2 * u - y) ^ 2) y = 2 * u / (2 * u - y) ^ 3 := by
  have hder : HasDerivAt (fun y ↦ u / (2 * u - y) ^ 2) _ y :=
    (hasDerivAt_const _ u).fun_div (((hasDerivAt_id' _).const_sub (2 * u)).fun_pow 2) hne
  rw [hder.deriv]
  grind

/-- The ZORA energy expression for the shifted Coulomb potential equals the Dirac energy C + W multiplied by 2c²/(2c² + W). -/
theorem zora_energy_eq_scaled_dirac_energy (u Wv Cv : ℝ) (hu : 0 < u) (hWv : 0 < Wv) (hCv : 0 < Cv) :
    Cv + (2 * u - Cv) * Wv / (2 * u + Wv) = 2 * u * (Cv + Wv) / (2 * u + Wv) := by
  field_simp
  ring

/-- The derivative of the ZORA energy expression with respect to the constant C of the potential, at fixed W, exceeds one by −W/(2c² + W). -/
theorem deriv_zora_energy_wrt_potential_constant_sub_one (u Wv Cv : ℝ) (hu : 0 < u) (hWv : 0 < Wv) (hCv : 0 < Cv) :
    deriv (fun Cv ↦ Cv + (2 * u - Cv) * Wv / (2 * u + Wv)) Cv - 1 = (-Wv) / (2 * u + Wv) := by
  have hder : HasDerivAt (fun Cv ↦ Cv + (2 * u - Cv) * Wv / (2 * u + Wv)) _ Cv :=
    (hasDerivAt_id' _).fun_add ((((hasDerivAt_id' _).const_sub (2 * u)).mul_const Wv).div_const (2 * u + Wv))
  rw [hder.deriv]
  ring

end EnergyDependenceOfTheDiracKinetic
